import Mathlib

/-!
# Sudden frequency change of a harmonic oscillator: algebra for the ramp bound and the work

A particle of mass m (mm) starts in the ground state of a harmonic well with angular frequency ω (w). The frequency then changes to ω′ (wp), either suddenly or in a ramp that stays between the two values. The centre of the well stays fixed at x = 0. The reduced Planck constant is ħ (hb), and all four quantities are positive. The Gaussian ground-state moments ⟨x²⟩ = σ² = ħ/(2mω) and ⟨x⁴⟩ = 3σ⁴ are taken as given. Two further premises are not proved here. After a ramp of duration τ, the state differs in norm from the initial one, up to a phase, by at most (m/2ħ)·√3·σ²·|ω² − ω′²|·τ. A sudden jump leaves the state unchanged, so the mean work done on the particle is ½m(ω′² − ω²)σ². The theorems simplify these expressions by inserting σ².
-/

open Real

namespace SuddenFrequencyChangeOfAHarmonic

/-- With σ² = ħ/(2mω), the coefficient (m/2ħ)·√3·σ² of |ω² − ω′²|·τ in the ramp bound equals √3/(4ω). -/
theorem ramp_bound_coefficient_eq (w mm hb : ℝ) (hw : 0 < w) (hmm : 0 < mm) (hhb : 0 < hb) :
    mm / (2 * hb) * √3 * hb / (2 * mm * w) = √3 / (4 * w) := by
  field_simp
  ring

/-- With σ² = ħ/(2mω), the expression ½m(ω′² − ω²)σ² for the mean work of the sudden jump equals ħ(ω′² − ω²)/(4ω). -/
theorem sudden_jump_work_in_terms_of_frequencies (w wp mm hb : ℝ) (hw : 0 < w) (hwp : 0 < wp) (hmm : 0 < mm) (hhb : 0 < hb) :
    mm * (wp ^ 2 - w ^ 2) / 2 * hb / (2 * mm * w) = hb * (wp ^ 2 - w ^ 2) / (4 * w) := by
  field_simp
  ring

end SuddenFrequencyChangeOfAHarmonic
